import Mathlib

/-!
# Second-order anharmonic correction for a classical Morse diatomic

A diatomic molecule has the Morse potential De·(1 − exp[−a(r − re)])². Its classical partition function q is compared with the harmonic, rigid value q₀ at low reduced temperature X = kT/De. Up to second order, ln(q/q₀) = K1·X + K2·X², with K1 and K2 constant and taken as positive.

L = a·re is the dimensionless product of the Morse range parameter and the equilibrium bond length. c2s is the coefficient of X² in ln(q/q₀) from the whole potential. c3s is the same coefficient when the cubic and higher terms of the level energies in v + 1/2 and J(J+1) are dropped. The expressions for c2s and c3s in L are premises.

Relative to the reference, the Gibbs energy per molecule changes by −De·X·ln(q/q₀). The entropy change per molecule at fixed pressure, divided by k, is therefore the derivative of X·ln(q/q₀) with respect to X.
-/

open Real

namespace SecondOrderAnharmonicCorrectionForA

/-- The second-order coefficient from the whole Morse potential minus the one without cubic and higher level terms equals 7/(8L) − 17/(16L²) − 15/(2L⁴). -/
theorem second_order_coefficient_difference (L c2s c3s : ℝ) (hL : 0 < L)
    (ec2s : c2s = 5 / 8 + 19 / (8 * L) + 13 / (16 * L ^ 2) - 3 / (4 * L ^ 3) - 1 / (8 * L ^ 4))
    (ec3s : c3s = 5 / 8 + 3 / (2 * L) + 15 / (8 * L ^ 2) - 3 / (4 * L ^ 3) + 59 / (8 * L ^ 4)) :
    c2s - c3s = 7 / (8 * L) - 17 / (16 * L ^ 2) - 15 / (2 * L ^ 4) := by
  subst ec3s ec2s
  ring

/-- For ln(q/q₀) = K1·X + K2·X², the derivative of X·ln(q/q₀) with respect to X, which is the entropy correction per molecule in units of k, equals 2·K1·X + 3·K2·X². -/
theorem entropy_correction_from_linear_and_quadratic_terms (X K1 K2 : ℝ) (hX : 0 < X) (hK1 : 0 < K1) (hK2 : 0 < K2) :
    deriv (fun X ↦ X * (K1 * X + K2 * X ^ 2)) X = 2 * K1 * X + 3 * K2 * X ^ 2 := by
  have hder : HasDerivAt (fun X ↦ X * (K1 * X + K2 * X ^ 2)) _ X :=
    (hasDerivAt_id' _).fun_mul (((hasDerivAt_id' _).const_mul K1).fun_add (((hasDerivAt_id' _).fun_pow 2).const_mul K2))
  rw [hder.deriv]
  ring

end SecondOrderAnharmonicCorrectionForA
